import Mathlib

/-!
# Exchange ramp of two spins with a moving Zeeman difference

Two electron spins in two quantum dots have exchange J, Zeeman difference D = D₀ + κJ (an assumed model), gap W = √(J²+D²) and mixing angle θ = arctan(J/D). J rises from 0 to D₀ in time T ∝ 1/g, along the waveform that keeps the adiabaticity ħ(dθ/dt)/W equal to g when κ = 0. Here rr = √(1+g²), Om = rr/g, and bet = π·Om/8 is the phase at κ = 0. The diabatic amplitude is taken as Amp0 + κ(Xc+iY) + O(κ²), with Amp0 = −(g/rr)·sin(bet), Xc = Xnum/(8(1−3g²)) and Y real. Plin is the coefficient of κ in the diabatic probability. In the last theorem u is θ and k is κ; a waveform reshaped to keep the adiabaticity constant despite κ obeys sin u − k(1−cos u) = gD₀t/ħ at time t.
-/

open Real

namespace ExchangeRampOfTwoSpinsWith

/-- For g > 0, the sum 12g² + (1 − 2g²)(1 − 3g²), which collects the cos(bet) terms of the first-order amplitude coefficient Xc, equals (1 + 6g²)·rr². -/
theorem cosine_terms_of_first_order_amplitude_combine (g rr : ℝ) (hg : 0 < g) (err : rr = √(1 + g ^ 2)) :
    12 * g ^ 2 + (1 - 2 * g ^ 2) * (1 - 3 * g ^ 2) = (1 + 6 * g ^ 2) * rr ^ 2 := by
  subst err
  rw [Real.sq_sqrt (by positivity)]
  ring

/-- For g > 0 and g² ≠ 1/3, the closed form of Plin equals 2·Amp0·Xc, the interference term of the unperturbed amplitude with the real part of the first-order amplitude coefficient. -/
theorem linear_probability_coefficient_eq_interference_term (g rr Om bet Amp0 Plin Xnum Xc : ℝ) (hg : 0 < g) (hne : 4 * rr * (1 - 3 * g ^ 2) ≠ 0)
    (hne1 : 8 * (1 - 3 * g ^ 2) ≠ 0) (err : rr = √(1 + g ^ 2)) (eOm : Om = rr / g)
    (ebet : bet = π * Om / 8) (eAmp0 : Amp0 = (-g) * sin bet / rr)
    (ePlin : Plin = g * sin bet * ((1 + 6 * g ^ 2) * cos bet - 6 * g * sin bet / rr) / (4 * rr * (1 - 3 * g ^ 2)))
    (eXnum : Xnum = 6 * g * sin bet / rr - (1 + 6 * g ^ 2) * cos bet)
    (eXc : Xc = Xnum / (8 * (1 - 3 * g ^ 2))) :
    Plin = 2 * Amp0 * Xc := by
  subst eXc eXnum ePlin eAmp0 ebet eOm err
  field_simp
  ring

/-- For g > 0, the derivative of the phase π√(1 + g²)/(8g) with respect to g, multiplied by −g, equals π/(8g·rr). -/
theorem phase_sensitivity_to_adiabaticity (g rr : ℝ) (hg : 0 < g) (err : rr = √(1 + g ^ 2)) :
    (-g) * deriv (fun g ↦ π * (√(1 + g ^ 2) / g) / 8) g = π / (8 * g * rr) := by
  subst err
  have hder : HasDerivAt (fun g ↦ π * (√(1 + g ^ 2) / g) / 8) _ g :=
    ((((((hasDerivAt_id' _).fun_pow 2).const_add 1).sqrt (by positivity)).fun_div (hasDerivAt_id' _) (by positivity)).const_mul π).div_const 8
  rw [hder.deriv]
  field_simp
  rw [Real.sq_sqrt (by positivity)]
  ring

/-- For u > 0 and k > 0, the scaled time sin u − k(1 − cos u) of the reshaped ramp has derivative cos u − k sin u with respect to the mixing angle u. -/
theorem reshaped_ramp_time_derivative_in_mixing_angle (u k : ℝ) (hu : 0 < u) (hk : 0 < k) :
    deriv (fun u ↦ sin u - k * (1 - cos u)) u = cos u - k * sin u := by
  have hder : HasDerivAt (fun u ↦ sin u - k * (1 - cos u)) _ u :=
    (hasDerivAt_id' _).sin.fun_sub (((hasDerivAt_id' _).cos.const_sub 1).const_mul k)
  rw [hder.deriv]
  ring

end ExchangeRampOfTwoSpinsWith
